import Mathlib

/-!
# Steady diffusion of oxygen to a spherical precipitate in silicon

A spherical oxygen precipitate of radius a in a silicon crystal takes up dissolved oxygen by diffusion. Concentrations count oxygen atoms per volume of crystal: cb is the dissolved concentration far from the precipitate, and ce is the equilibrium concentration at its surface. Ds is the diffusion coefficient of oxygen, and q is the distance from the centre of the precipitate. The concentration around the sphere is taken to have the steady profile cb − (cb − ce)·a/q for the momentary radius. By Fick's law, the inward flux per area at the surface is Ds times the derivative of this profile with respect to q at q = a.
-/

open Real

namespace SteadyDiffusionOfOxygenToA

/-- At the surface of the precipitate, the steady profile takes the equilibrium concentration ce. -/
theorem surface_concentration_eq_equilibrium (a cb ce : ℝ) (ha : 0 < a) (hcb : 0 < cb) (hce : 0 < ce) :
    cb - (cb - ce) * a / a = ce := by
  field_simp
  ring

/-- The surface area of the precipitate times the inward Fick flux of the steady profile at the surface equals 4π·Ds·a·(cb − ce). -/
theorem inward_current_eq_of_steady_profile (a cb ce Ds : ℝ) (ha : 0 < a) (hcb : 0 < cb) (hce : 0 < ce) (hDs : 0 < Ds) :
    4 * π * a ^ 2 * Ds * deriv (fun q ↦ cb - (cb - ce) * a / q) a = 4 * π * Ds * a * (cb - ce) := by
  have hder : HasDerivAt (fun q ↦ cb - (cb - ce) * a / q) _ a :=
    ((hasDerivAt_const _ ((cb - ce) * a)).fun_div (hasDerivAt_id' _) (by positivity)).const_sub cb
  rw [hder.deriv]
  field_simp
  ring

end SteadyDiffusionOfOxygenToA
